import Mathlib

/-!
# Volume added to a free elastic sphere by a centre of dilatation

A hydrogen molecule absorbed in titanium is modelled as a centre of dilatation: three perpendicular pairs of outward point forces, each of moment Ps (force times separation). Here it sits at the centre of a free, isotropic, linearly elastic sphere of radius r0, with first Lamé constant lam and shear modulus Gs. These four quantities are positive. Es is Young's modulus, nus the Poisson ratio and Kbs the bulk modulus.

The radial displacement at distance r from the centre is taken as given:

u(r) = A/r² + 4·Gs·A·r/((3·lam + 2·Gs)·r0³), with A = Ps/(4π·(lam + 2·Gs)).

By Hooke's law the radial stress is (lam + 2·Gs)·du/dr + 2·lam·u/r. To first order in the displacement, the volume added to the sphere is Δv = 4π·r0²·u(r0).
-/

open Real

namespace VolumeAddedToAFreeElastic

/-- At r = r0 the given displacement satisfies (lam + 2·Gs)·du/dr = −2·lam·u/r0, so the radial stress vanishes at the sphere's surface. -/
theorem radial_stress_vanishes_at_sphere_surface (lam Gs Ps r0 : ℝ) (hlam : 0 < lam) (hGs : 0 < Gs) (hPs : 0 < Ps) (hr0 : 0 < r0) :
    (lam + 2 * Gs) * deriv (fun r ↦ Ps / (4 * π * (lam + 2 * Gs)) / r ^ 2 + 4 * Gs * (Ps / (4 * π * (lam + 2 * Gs))) * r / ((3 * lam + 2 * Gs) * r0 ^ 3)) r0 = (-2) * lam * (Ps / (4 * π * (lam + 2 * Gs)) / r0 ^ 2 + 4 * Gs * (Ps / (4 * π * (lam + 2 * Gs))) * r0 / ((3 * lam + 2 * Gs) * r0 ^ 3)) / r0 := by
  have hder : HasDerivAt (fun r ↦ Ps / (4 * π * (lam + 2 * Gs)) / r ^ 2 + 4 * Gs * (Ps / (4 * π * (lam + 2 * Gs))) * r / ((3 * lam + 2 * Gs) * r0 ^ 3)) _ r0 :=
    ((hasDerivAt_const _ (Ps / (4 * π * (lam + 2 * Gs)))).fun_div ((hasDerivAt_id' _).fun_pow 2) (by positivity)).fun_add (((hasDerivAt_id' _).const_mul (4 * Gs * (Ps / (4 * π * (lam + 2 * Gs))))).div_const ((3 * lam + 2 * Gs) * r0 ^ 3))
  rw [hder.deriv]
  field_simp
  ring

/-- With Es and nus expressed through the Lamé constants and Kbs = Es/(3·(1 − 2·nus)), the added volume 4π·r0²·u(r0) of the given displacement equals Ps/Kbs, whatever the radius r0. -/
theorem added_volume_eq_moment_div_bulk_modulus (lam Gs Ps r0 Es nus Kbs : ℝ) (hlam : 0 < lam) (hGs : 0 < Gs) (hPs : 0 < Ps)
    (hr0 : 0 < r0) (hne : 3 * (1 - 2 * nus) ≠ 0) (hne1 : Kbs ≠ 0)
    (eEs : Es = Gs * (3 * lam + 2 * Gs) / (lam + Gs)) (enus : nus = lam / (2 * (lam + Gs)))
    (eKbs : Kbs = Es / (3 * (1 - 2 * nus))) :
    4 * π * r0 ^ 2 * (Ps / (4 * π * (lam + 2 * Gs)) / r0 ^ 2 + 4 * Gs * (Ps / (4 * π * (lam + 2 * Gs))) * r0 / ((3 * lam + 2 * Gs) * r0 ^ 3)) = Ps / Kbs := by
  subst eKbs enus eEs
  field_simp
  ring

end VolumeAddedToAFreeElastic
